import Mathlib

/-!
# Pixel noise and window width in the centroid of a trench image

The image of an isolated trench in a silicon dioxide film is subtracted from the known level of the surrounding field, so that the trench gives a positive signal. Its centroid is the sum of pixel position times reading, divided by the sum of the readings, over a window that contains the whole trench image.

S0 is the noise-free total signal and a the noise-free centroid. One pixel, at position x > 0 measured from the window centre, has the noise e added to its reading, and the other pixels are free of noise. The centroid is then (S0·a + x·e)/(S0 + e).

y is the number of pixels in the window, treated as a positive real number. For equally spaced pixels, y(y² − 1)/12 is the sum of the squared pixel positions about the window centre, in units of the squared pixel pitch.
-/

open Real

namespace PixelNoiseAndWindowWidthIn

/-- The derivative of the centroid with respect to the noise e of one pixel, taken at e = 0, is the distance x − a of the pixel from the noise-free centroid (with sign) divided by the total signal S0. -/
theorem deriv_centroid_wrt_pixel_noise (a S0 x : ℝ) (hS0 : 0 < S0) (hx : 0 < x) (hne : S0 + 0 ≠ 0) :
    deriv (fun e ↦ (S0 * a + x * e) / (S0 + e)) 0 = (x - a) / S0 := by
  have hder : HasDerivAt (fun e ↦ (S0 * a + x * e) / (S0 + e)) _ 0 :=
    (((hasDerivAt_id' _).const_mul x).const_add (S0 * a)).fun_div ((hasDerivAt_id' _).const_add S0) (by positivity)
  rw [hder.deriv]
  field_simp
  ring

/-- When the number of pixels rises from y to y + 2, the sum of squared pixel positions y(y² − 1)/12, in units of the squared pitch, increases by (y + 1)²/2. -/
theorem sum_sq_positions_increase_of_two_added_pixels (y : ℝ) (hy : 0 < y) :
    (y + 2) * ((y + 2) ^ 2 - 1) / 12 - y * (y ^ 2 - 1) / 12 = (y + 1) ^ 2 / 2 := by
  ring

end PixelNoiseAndWindowWidthIn
